import Mathlib

/-!
# Density response and density gradient in an external potential

Particles in thermal equilibrium at temperature T are subject to an external potential, and b = 1/(kT) is the inverse thermal energy. Two simple models are considered. In the first, a single site is either empty or holds one particle. Here v is the potential energy of a particle on the site, measured from the chemical potential, and the mean occupation is 1/(1 + exp(bv)). In the second, an ideal gas is in a uniform gravitational field. Here z is the height, f = mg is the weight of one molecule, and exp(−bfz) is the number density divided by its value at z = 0. The quantities b, v, f and z are positive. Both density formulas are premises.
-/

open Real

namespace DensityResponseAndDensityGradientIn

/-- The derivative of the mean occupation n = 1/(1 + exp(bv)) with respect to the potential energy v is −b n (1 − n). -/
theorem deriv_site_occupation_wrt_potential (b v : ℝ) (hb : 0 < b) (hv : 0 < v) :
    deriv (fun v ↦ 1 / (1 + exp (b * v))) v = (-b) * (1 / (1 + exp (b * v))) * (1 - 1 / (1 + exp (b * v))) := by
  have hder : HasDerivAt (fun v ↦ 1 / (1 + exp (b * v))) _ v :=
    (hasDerivAt_const _ 1).fun_div (((hasDerivAt_id' _).const_mul b).exp.const_add 1) (by positivity)
  rw [hder.deriv]
  field_simp
  ring

/-- For the ideal gas in the gravitational field, the derivative of the relative density exp(−bfz) with respect to height, multiplied by −1/(bf), equals the relative density itself. -/
theorem ideal_gas_density_eq_scaled_gradient (z b f : ℝ) (hz : 0 < z) (hb : 0 < b) (hf : 0 < f) :
    (-1) / (b * f) * deriv (fun z ↦ exp ((-b) * f * z)) z = exp ((-b) * f * z) := by
  have hder : HasDerivAt (fun z ↦ exp ((-b) * f * z)) _ z :=
    ((hasDerivAt_id' _).const_mul ((-b) * f)).exp
  rw [hder.deriv]
  field_simp

end DensityResponseAndDensityGradientIn
